import Mathlib

/-!
# Effective Pumping Speed and Pump-Down of a Throttled Vacuum Chamber

A pump removes gas from a chamber through a thin perforated plate. The gas is ideal and has the same constant temperature everywhere, the flow through the holes is free molecular, and the gas content between plate and pump is neglected. Throughput is kT times the number of molecules passing per unit time. Ss is the constant volume flow of the pump, measured at its inlet, and Cs is the conductance of the plate, i.e. its net throughput divided by the pressure difference across it. The effective pumping speed, Ss·Cs/(Ss + Cs), is the throughput leaving the chamber divided by the chamber pressure; in the pump-down theorems it is written Se. There, Vc is the chamber volume, Ql the constant total throughput entering the chamber, p0 the chamber pressure at time zero, and pt the chamber pressure at time t.
-/

open Real

namespace EffectivePumpingSpeedAndPumpDown

/-- The conductance of the plate minus the effective pumping speed equals the square of the conductance divided by the sum of pump speed and conductance. -/
theorem conductance_sub_effective_speed (Ss Cs : ℝ) (hSs : 0 < Ss) (hCs : 0 < Cs) :
    Cs - Ss * Cs / (Ss + Cs) = Cs ^ 2 / (Ss + Cs) := by
  field_simp
  ring

/-- The pump speed minus the effective pumping speed equals the square of the pump speed divided by the sum of pump speed and conductance. -/
theorem pump_speed_sub_effective_speed (Ss Cs : ℝ) (hSs : 0 < Ss) (hCs : 0 < Cs) :
    Ss - Ss * Cs / (Ss + Cs) = Ss ^ 2 / (Ss + Cs) := by
  field_simp
  ring

/-- For the exponential pressure curve, the chamber volume times the time derivative of the pressure equals the throughput entering the chamber minus the effective pumping speed times the pressure. -/
theorem exponential_pressure_satisfies_gas_balance (Ql Se Vc p0 t pt : ℝ) (hQl : 0 < Ql) (hSe : 0 < Se) (hVc : 0 < Vc) (hp0 : 0 < p0)
    (ht : 0 < t) (ept : pt = Ql / Se + (p0 - Ql / Se) * exp ((-Se) * t / Vc)) :
    Vc * deriv (fun t ↦ Ql / Se + (p0 - Ql / Se) * exp ((-Se) * t / Vc)) t = Ql - Se * pt := by
  subst ept
  have hder : HasDerivAt (fun t ↦ Ql / Se + (p0 - Ql / Se) * exp ((-Se) * t / Vc)) _ t :=
    ((((hasDerivAt_id' _).const_mul (-Se)).div_const Vc).exp.const_mul (p0 - Ql / Se)).const_add (Ql / Se)
  rw [hder.deriv]
  field_simp
  ring

/-- At time zero the exponential pressure curve has the value p0. -/
theorem exponential_pressure_at_time_zero (Ql Se Vc p0 : ℝ) (hQl : 0 < Ql) (hSe : 0 < Se) (hVc : 0 < Vc) (hp0 : 0 < p0) :
    Ql / Se + (p0 - Ql / Se) * exp ((-Se) * 0 / Vc) = p0 := by
  norm_num

end EffectivePumpingSpeedAndPumpDown
